import Mathlib

/-!
# Synergy of atomic layer etching as a function of surface binding energy

An atomic layer etching cycle has a chlorine step, which alone removes nothing, and an ion step with dose xF and ion energy xE. For surface binding energy xU, the unmodified solid has sputter yield Y = xA(√xE − √(xc·xU)) below the edge xU = xE/xc, and zero beyond; xA and xc are positive constants. The cycle removes xG + xF·Y atoms per area, where the excess xG > 0 is assumed independent of xU unless stated otherwise. The synergy is S = xG/(xG + xF·Y). Further, xu = xc·xU/xE, xd = 1 − xu, xw = 1 − √xu, xK = xF·xA·√xE/xG, and xr = (1 − S*)/S* for a target synergy S*. The chlorinated layer initially holds xN atoms per area; an ion striking it removes xYm atoms on average; xf is the dose delivered so far.
-/

open Real

namespace SynergyOfAtomicLayerEtchingAs

/-- With the below-edge yield, the removal per cycle minus the removal by the ion step alone, divided by the removal per cycle, equals 1/[1 + (xF·xA/xG)(√xE − √(xc·xU))]. -/
theorem synergy_formula_below_edge (xE xU xc xA xF xG : ℝ) (hxE : 0 < xE) (hxU : 0 < xU) (hxc : 0 < xc) (hxA : 0 < xA)
    (hxF : 0 < xF) (hxG : 0 < xG) (hne : xG + xF * xA * (√xE - √(xc * xU)) ≠ 0)
    (hne1 : 1 + xF * xA / xG * (√xE - √(xc * xU)) ≠ 0) :
    (xG + xF * xA * (√xE - √(xc * xU)) - xF * xA * (√xE - √(xc * xU))) / (xG + xF * xA * (√xE - √(xc * xU))) = 1 / (1 + xF * xA / xG * (√xE - √(xc * xU))) := by
  field_simp
  ring

/-- The below-edge formula for the synergy takes the value 1 at the binding energy xU = xE/xc. -/
theorem synergy_formula_equals_one_at_edge (xE xc xA xF xG : ℝ) (hxE : 0 < xE) (hxc : 0 < xc) (hxA : 0 < xA) (hxF : 0 < xF)
    (hxG : 0 < xG) (hne : 1 + xF * xA / xG * (√xE - √(xc * (xE / xc))) ≠ 0) :
    1 / (1 + xF * xA / xG * (√xE - √(xc * (xE / xc)))) = 1 := by
  field_simp
  ring

/-- The below-edge synergy formula 1/D, with D = 1 + xK(1 − √xu), has the derivative xK/(2√xu·D²) with respect to the reduced binding energy xu. -/
theorem synergy_slope_in_reduced_binding_energy (xK xu : ℝ) (hxK : 0 < xK) (hxu : 0 < xu) (hne : 1 + xK * (1 - √xu) ≠ 0)
    (hne1 : 2 * √xu * (1 + xK * (1 - √xu)) ^ 2 ≠ 0) :
    deriv (fun xu ↦ 1 / (1 + xK * (1 - √xu))) xu = xK / (2 * √xu * (1 + xK * (1 - √xu)) ^ 2) := by
  have hder : HasDerivAt (fun xu ↦ 1 / (1 + xK * (1 - √xu))) _ xu :=
    (hasDerivAt_const _ 1).fun_div (((((hasDerivAt_id' _).sqrt (by positivity)).const_sub 1).const_mul xK).const_add 1) hne
  rw [hder.deriv]
  field_simp
  ring

/-- At the edge xu = 1, the derivative of the below-edge synergy formula with respect to xu is xK/2. -/
theorem reduced_synergy_slope_at_edge (xK : ℝ) (hxK : 0 < xK) (hne : 1 + xK * (1 - √1) ≠ 0) :
    deriv (fun xu ↦ 1 / (1 + xK * (1 - √xu))) 1 = xK / 2 := by
  have hder : HasDerivAt (fun xu ↦ 1 / (1 + xK * (1 - √xu))) _ 1 :=
    (hasDerivAt_const _ 1).fun_div (((((hasDerivAt_id' _).sqrt (by positivity)).const_sub 1).const_mul xK).const_add 1) (by positivity)
  rw [hder.deriv]
  ring

/-- At the edge xU = xE/xc, the derivative of the below-edge synergy formula with respect to the binding energy xU is xF·xA·xc/(2·xG·√xE). -/
theorem synergy_slope_in_binding_energy_at_edge (xE xc xA xF xG : ℝ) (hxE : 0 < xE) (hxc : 0 < xc) (hxA : 0 < xA) (hxF : 0 < xF)
    (hxG : 0 < xG) (hne : 1 + xF * xA / xG * (√xE - √(xc * (xE / xc))) ≠ 0) :
    deriv (fun xU ↦ 1 / (1 + xF * xA / xG * (√xE - √(xc * xU)))) (xE / xc) = xF * xA * xc / (2 * xG * √xE) := by
  have hder : HasDerivAt (fun xU ↦ 1 / (1 + xF * xA / xG * (√xE - √(xc * xU)))) _ (xE / xc) :=
    (hasDerivAt_const _ 1).fun_div ((((((hasDerivAt_id' _).const_mul xc).sqrt (by positivity)).const_sub (√xE)).const_mul (xF * xA / xG)).const_add 1) (by positivity)
  rw [hder.deriv]
  field_simp
  ring

/-- The below-edge formula for the deficit 1 − S, as a function of the relative distance xd from the edge, has the derivative xK/2 at xd = 0. -/
theorem deficit_slope_in_distance_from_edge (xK : ℝ) (hxK : 0 < xK) (hne : 1 + xK * (1 - √(1 - 0)) ≠ 0) :
    deriv (fun xd ↦ 1 - 1 / (1 + xK * (1 - √(1 - xd)))) 0 = xK / 2 := by
  have hder : HasDerivAt (fun xd ↦ 1 - 1 / (1 + xK * (1 - √(1 - xd)))) _ 0 :=
    ((hasDerivAt_const _ 1).fun_div ((((((hasDerivAt_id' _).const_sub 1).sqrt (by positivity)).const_sub 1).const_mul xK).const_add 1) (by positivity)).const_sub 1
  rw [hder.deriv]
  ring

/-- The linear approximation xK·xd/2 to the deficit, written with xd = xw(2 − xw), divided by the full deficit 1 − 1/(1 + xK·xw), equals (1 − xw/2)(1 + xK·xw). -/
theorem ratio_of_linear_law_to_deficit (xK xw : ℝ) (hxK : 0 < xK) (hxw : 0 < xw) (hne : 1 - 1 / (1 + xK * xw) ≠ 0) :
    xK * xw * (2 - xw) / 2 / (1 - 1 / (1 + xK * xw)) = (1 - xw / 2) * (1 + xK * xw) := by
  field_simp
  ring

/-- The ratio (1 − xw/2)(1 + xK·xw) of the linear approximation to the full deficit equals 1 plus the relative error xw[xK(1 − xw/2) − 1/2]. -/
theorem linear_law_ratio_as_one_plus_relative_error (xK xw : ℝ) (hxK : 0 < xK) (hxw : 0 < xw) :
    (1 - xw / 2) * (1 + xK * xw) = 1 + xw * (xK * (1 - xw / 2) - 1 / 2) := by
  ring

/-- The two expressions for the binding energy U* belonging to a target synergy are equal: (xE/xc)(1 − xr/xK)², with xK written out as xF·xA·√xE/xG, and (√xE − xr·xG/(xF·xA))²/xc. -/
theorem two_forms_of_target_binding_energy_agree (xE xc xA xF xG xr : ℝ) (hxE : 0 < xE) (hxc : 0 < xc) (hxA : 0 < xA) (hxF : 0 < xF)
    (hxG : 0 < xG) (hxr : 0 < xr) :
    xE / xc * (1 - xr / (xF * xA * √xE / xG)) ^ 2 = (√xE - xr * xG / (xF * xA)) ^ 2 / xc := by
  grind

/-- The distance from the reduced binding energy xu = (1 − xr/xK)² to the edge xu = 1 equals (xr/xK)(2 − xr/xK). -/
theorem relative_width_between_target_and_edge (xK xr : ℝ) (hxK : 0 < xK) (hxr : 0 < xr) :
    1 - (1 - xr / xK) ^ 2 = xr / xK * (2 - xr / xK) := by
  ring

/-- For the particular choice of a yield prefactor A = xA/xU and an excess removal G = xG(1 + xU) in place of the constants xA and xG, the below-edge synergy formula has the derivative xF·A·xc/(2·G·√xE) with respect to xU at the edge, with A and G evaluated at xU = xE/xc. -/
theorem edge_slope_for_example_of_varying_prefactor_and_excess (xE xc xA xF xG : ℝ) (hxE : 0 < xE) (hxc : 0 < xc) (hxA : 0 < xA) (hxF : 0 < xF)
    (hxG : 0 < xG)
    (hne : 1 + xF * (xA / (xE / xc)) / (xG * (1 + xE / xc)) * (√xE - √(xc * (xE / xc))) ≠ 0) :
    deriv (fun xU ↦ 1 / (1 + xF * (xA / xU) / (xG * (1 + xU)) * (√xE - √(xc * xU)))) (xE / xc) = xF * (xA * xc / xE) * xc / (2 * xG * (1 + xE / xc) * √xE) := by
  have hder : HasDerivAt (fun xU ↦ 1 / (1 + xF * (xA / xU) / (xG * (1 + xU)) * (√xE - √(xc * xU)))) _ (xE / xc) :=
    (hasDerivAt_const _ 1).fun_div ((((((hasDerivAt_const _ xA).fun_div (hasDerivAt_id' _) (by positivity)).const_mul xF).fun_div (((hasDerivAt_id' _).const_add 1).const_mul xG) (by positivity)).fun_mul ((((hasDerivAt_id' _).const_mul xc).sqrt (by positivity)).const_sub (√xE))).const_add 1) (by positivity)
  rw [hder.deriv]
  field_simp
  ring

/-- The fraction of the surface covered by the chlorinated layer, taken as θ = exp(−xYm·xf/xN), satisfies the rate equation xN·dθ/dxf = −xYm·θ at every positive delivered dose xf. -/
theorem exponential_coverage_solves_rate_equation (xN xYm xf : ℝ) (hxN : 0 < xN) (hxYm : 0 < xYm) (hxf : 0 < xf) :
    xN * deriv (fun xf ↦ exp ((-xYm) * xf / xN)) xf = (-xYm) * exp ((-xYm) * xf / xN) := by
  have hder : HasDerivAt (fun xf ↦ exp ((-xYm) * xf / xN)) _ xf :=
    (((hasDerivAt_id' _).const_mul (-xYm)).div_const xN).exp
  rw [hder.deriv]
  field_simp

end SynergyOfAtomicLayerEtchingAs
